import Mathlib

/-!
# Two-site model of MoS₂ oxidation by an O₂ plasma in atomic layer etching

In the modification half-cycle of atomic layer etching, O atoms with constant flux F irreversibly oxidise equivalent MoS₂ surface sites of density Ns, all initially unmodified. With sticking probability s0, an independent site converts at rate k = s0·F/Ns. The variable x = kt is the reduced exposure after plasma time t.

For two sites, P0, P1 and P2 are the probabilities that zero, one or two are modified. A modified site changes its neighbour's conversion rate from k to g·k; g = 1 means independent sites. The rate equations are dP0/dx = −2·P0, dP1/dx = 2·P0 − g·P1 and dP2/dx = g·P1. The mean modified fraction is θ = P1/2 + P2, and the mean unmodified fraction is u = P0 + P1/2. The theorems use explicit expressions in x for these quantities, with x > 0 and g > 0.
-/

open Real

namespace TwoSiteModelOfMosOxidation

/-- The probability that neither site is modified, P0 = exp(−2x), satisfies dP0/dx = −2·P0. -/
theorem p0_satisfies_rate_equation (x : ℝ) (hx : 0 < x) :
    deriv (fun x ↦ exp ((-2) * x)) x = (-2) * exp ((-2) * x) := by
  have hder : HasDerivAt (fun x ↦ exp ((-2) * x)) _ x :=
    ((hasDerivAt_id' _).const_mul (-2)).exp
  rw [hder.deriv]
  ring

/-- For independent sites, the probability that exactly one is modified, P1 = 2·exp(−x)·[1 − exp(−x)], satisfies d[exp(x)·P1]/dx = 2·exp(−x). -/
theorem independent_p1_satisfies_integrating_factor_equation (x : ℝ) (hx : 0 < x) :
    deriv (fun x ↦ exp x * 2 * exp (-x) * (1 - exp (-x))) x = 2 * exp (-x) := by
  have hder : HasDerivAt (fun x ↦ exp x * 2 * exp (-x) * (1 - exp (-x))) _ x :=
    (((hasDerivAt_id' _).exp.mul_const 2).fun_mul (hasDerivAt_id' _).fun_neg.exp).fun_mul ((hasDerivAt_id' _).fun_neg.exp.const_sub 1)
  rw [hder.deriv]
  simp only [Real.exp_add, Real.exp_sub, Real.exp_neg]
  field_simp
  ring

/-- For independent sites, the probability that both are modified, P2 = [1 − exp(−x)]², satisfies dP2/dx = P1, where P1 = 2·exp(−x)·[1 − exp(−x)]. -/
theorem independent_p2_satisfies_rate_equation (x : ℝ) (hx : 0 < x) :
    deriv (fun x ↦ (1 - exp (-x)) ^ 2) x = 2 * exp (-x) * (1 - exp (-x)) := by
  have hder : HasDerivAt (fun x ↦ (1 - exp (-x)) ^ 2) _ x :=
    ((hasDerivAt_id' _).fun_neg.exp.const_sub 1).fun_pow 2
  rw [hder.deriv]
  ring

/-- For two independent sites, the mean modified fraction P1/2 + P2 equals the Langmuir saturation curve 1 − exp(−x). -/
theorem independent_modified_fraction_eq_langmuir_curve (x : ℝ) (hx : 0 < x) :
    exp (-x) * (1 - exp (-x)) + (1 - exp (-x)) ^ 2 = 1 - exp (-x) := by
  ring

/-- For g ≠ 2, the probability P1 = 2·[exp(−gx) − exp(−2x)]/(2 − g) satisfies dP1/dx = 2·P0 − g·P1, where P0 = exp(−2x). -/
theorem coupled_p1_satisfies_rate_equation (x g : ℝ) (hx : 0 < x) (hg : 0 < g) (hne : 2 - g ≠ 0) :
    deriv (fun x ↦ 2 * (exp ((-g) * x) - exp ((-2) * x)) / (2 - g)) x = 2 * exp ((-2) * x) - g * 2 * (exp ((-g) * x) - exp ((-2) * x)) / (2 - g) := by
  have hder : HasDerivAt (fun x ↦ 2 * (exp ((-g) * x) - exp ((-2) * x)) / (2 - g)) _ x :=
    ((((hasDerivAt_id' _).const_mul (-g)).exp.fun_sub ((hasDerivAt_id' _).const_mul (-2)).exp).const_mul 2).div_const (2 - g)
  rw [hder.deriv]
  field_simp
  ring

/-- For g ≠ 2, with P0 = exp(−2x) and P1 = 2·[exp(−gx) − exp(−2x)]/(2 − g), the mean unmodified fraction P0 + P1/2 equals [exp(−gx) + (1 − g)·exp(−2x)]/(2 − g). -/
theorem coupled_unmodified_fraction_closed_form (x g : ℝ) (hx : 0 < x) (hg : 0 < g) (hne : 2 - g ≠ 0) :
    exp ((-2) * x) + (exp ((-g) * x) - exp ((-2) * x)) / (2 - g) = (exp ((-g) * x) + (1 - g) * exp ((-2) * x)) / (2 - g) := by
  field_simp
  ring

/-- For g ≠ 2, the mean unmodified fraction u = [exp(−gx) + (1 − g)·exp(−2x)]/(2 − g) satisfies du/dx = −u − (g − 1)·P1/2, where P1 = 2·[exp(−gx) − exp(−2x)]/(2 − g). -/
theorem coupled_unmodified_fraction_derivative (x g : ℝ) (hx : 0 < x) (hg : 0 < g) (hne : 2 - g ≠ 0) :
    deriv (fun x ↦ (exp ((-g) * x) + (1 - g) * exp ((-2) * x)) / (2 - g)) x = (-(exp ((-g) * x) + (1 - g) * exp ((-2) * x))) / (2 - g) - (g - 1) * (exp ((-g) * x) - exp ((-2) * x)) / (2 - g) := by
  have hder : HasDerivAt (fun x ↦ (exp ((-g) * x) + (1 - g) * exp ((-2) * x)) / (2 - g)) _ x :=
    (((hasDerivAt_id' _).const_mul (-g)).exp.fun_add (((hasDerivAt_id' _).const_mul (-2)).exp.const_mul (1 - g))).div_const (2 - g)
  rw [hder.deriv]
  ring

/-- For g = 4, the expression for the mean unmodified fraction reduces to u = [3·exp(−2x) − exp(−4x)]/2. -/
theorem unmodified_fraction_at_fourfold_neighbour_rate (x : ℝ) (hx : 0 < x) :
    (exp ((-4) * x) + (1 - 4) * exp ((-2) * x)) / (2 - 4) = (3 * exp ((-2) * x) - exp ((-4) * x)) / 2 := by
  ring

end TwoSiteModelOfMosOxidation
